import Mathlib

/-!
# Recombination of a radical pair from a photoacid generator

Light splits an oxime sulfonate into two neutral radicals, which diffuse in a solvent without forces between them beyond contact. They can recombine at contact, or the sulfonyloxy radical can capture a hydrogen atom from the solvent at a constant first-order rate and form acid. The radicals count as spheres with centre-to-centre distance sg at contact. The initial separation is rr = sg + dd, so dd is the initial gap, and x is the gap at a later time t. D is the relative diffusion coefficient. The recombination rate is ka times the probability density per unit volume at contact. The inverse length q is the square root of the capture rate divided by D.
-/

open Real

namespace RecombinationOfARadicalPairFrom

/-- Without capture and with recombination at the first contact, the probability density made of a source and its negative image has the inward diffusive flow (sg/rr) · dd/(t√(4πDt)) · exp(−dd²/(4Dt)) at contact. -/
theorem inward_flow_at_absorbing_contact (sg dd D t rr : ℝ) (hsg : 0 < sg) (hdd : 0 < dd) (hD : 0 < D) (ht : 0 < t)
    (hne : sg + 0 ≠ 0) (err : rr = sg + dd) :
    4 * π * sg ^ 2 * D * deriv (fun x ↦ (exp ((-(x - dd) ^ 2) / (4 * D * t)) - exp ((-(x + dd) ^ 2) / (4 * D * t))) / (4 * π * (sg + dd) * √(4 * π * D * t)) / (sg + x)) 0 = sg / rr * dd / (t * √(4 * π * D * t)) * exp ((-dd ^ 2) / (4 * D * t)) := by
  subst err
  have hder : HasDerivAt (fun x ↦ (exp ((-(x - dd) ^ 2) / (4 * D * t)) - exp ((-(x + dd) ^ 2) / (4 * D * t))) / (4 * π * (sg + dd) * √(4 * π * D * t)) / (sg + x)) _ 0 :=
    ((((((hasDerivAt_id' _).sub_const dd).fun_pow 2).fun_neg.div_const (4 * D * t)).exp.fun_sub ((((hasDerivAt_id' _).add_const dd).fun_pow 2).fun_neg.div_const (4 * D * t)).exp).div_const (4 * π * (sg + dd) * √(4 * π * D * t))).fun_div ((hasDerivAt_id' _).const_add sg) (by positivity)
  rw [hder.deriv]
  field_simp
  ring

/-- The derivative of the logarithm of the recombination probability with respect to q, at q = 0 and fixed D, is −[dd + sg · 4πDsg/(ka + 4πDsg)]. -/
theorem log_recombination_probability_slope_at_zero_q (sg dd D ka : ℝ) (hsg : 0 < sg) (hdd : 0 < dd) (hD : 0 < D) (hka : 0 < ka)
    (hne : ka + 4 * π * D * sg * (1 + 0 * sg) ≠ 0) :
    deriv (fun q ↦ log (sg / (sg + dd) * ka * exp ((-q) * dd) / (ka + 4 * π * D * sg * (1 + q * sg)))) 0 = -(dd + sg * 4 * π * D * sg / (ka + 4 * π * D * sg)) := by
  have hder : HasDerivAt (fun q ↦ log (sg / (sg + dd) * ka * exp ((-q) * dd) / (ka + 4 * π * D * sg * (1 + q * sg)))) _ 0 :=
    ((((hasDerivAt_id' _).fun_neg.mul_const dd).exp.const_mul (sg / (sg + dd) * ka)).fun_div (((((hasDerivAt_id' _).mul_const sg).const_add 1).const_mul (4 * π * D * sg)).const_add ka) (by positivity)).log (by positivity)
  rw [hder.deriv]
  field_simp
  ring

end RecombinationOfARadicalPairFrom
